import Mathlib

/-!
# Retention activation energy under tunnelling-enhanced leakage

A storage node loses a fixed charge through a trap at constant field F. The leakage current is the thermal generation current, proportional to exp(−A/th), times 1 + Gs. Here th = kT is the thermal energy, A is the constant activation energy without tunnelling, and Gs is the tunnelling enhancement, taken in its closed form. The field enters through f = qħF/√(24m), with elementary charge q and constant tunnelling mass m. The apparent activation energy of retention is th² times the derivative of the logarithm of the current with respect to th.

For a triangular barrier, the Boltzmann exponent minus the tunnelling action is proportional to s² − 2s³/3, where s is the square root of the ratio of the tunnelling depth to its most probable value. The symbol t denotes s − 1.
-/

open Real

namespace RetentionActivationEnergyUnderTunnellingEnhanced

/-- The apparent activation energy equals A minus Gs/(1 + Gs) times th·(3/2 + 3f²/th³), for the closed-form enhancement Gs of any size. -/
theorem apparent_activation_energy_with_tunnelling (th f A Gs : ℝ) (hth : 0 < th) (hf : 0 < f) (hA : 0 < A)
    (eGs : Gs = 2 * √(3 * π) * (f / (√th) ^ 3) * exp (f ^ 2 / th ^ 3)) :
    th ^ 2 * deriv (fun th ↦ (-A) / th + log (1 + 2 * √(3 * π) * (f / (√th) ^ 3) * exp (f ^ 2 / th ^ 3))) th = A - Gs / (1 + Gs) * th * (3 / 2 + 3 * f ^ 2 / th ^ 3) := by
  subst eGs
  have hder : HasDerivAt (fun th ↦ (-A) / th + log (1 + 2 * √(3 * π) * (f / (√th) ^ 3) * exp (f ^ 2 / th ^ 3))) _ th :=
    ((hasDerivAt_const _ (-A)).fun_div (hasDerivAt_id' _) (by positivity)).fun_add ((((((hasDerivAt_const _ f).fun_div (((hasDerivAt_id' _).sqrt (by positivity)).fun_pow 3) (by positivity)).const_mul (2 * √(3 * π))).fun_mul ((hasDerivAt_const _ (f ^ 2)).fun_div ((hasDerivAt_id' _).fun_pow 3) (by positivity)).exp).const_add 1).log (by positivity))
  rw [hder.deriv]
  grind

/-- Written in t = s − 1 for t > 0, the scaled tunnelling exponent s² − 2s³/3 equals 1/3 − t² − 2t³/3. -/
theorem tunnelling_exponent_about_most_probable_depth (t : ℝ) (ht : 0 < t) :
    (1 + t) ^ 2 - 2 * (1 + t) ^ 3 / 3 = 1 / 3 - t ^ 2 - 2 * t ^ 3 / 3 := by
  ring

/-- The strong-enhancement form of the apparent activation energy, A − 3th/2 − 3f²/th², has the derivative −3/2 + 6f²/th³ with respect to the thermal energy th at fixed field. -/
theorem deriv_strong_enhancement_activation_energy (th f A : ℝ) (hth : 0 < th) (hf : 0 < f) (hA : 0 < A) :
    deriv (fun th ↦ A - 3 * th / 2 - 3 * f ^ 2 / th ^ 2) th = (-3) / 2 + 6 * f ^ 2 / th ^ 3 := by
  have hder : HasDerivAt (fun th ↦ A - 3 * th / 2 - 3 * f ^ 2 / th ^ 2) _ th :=
    ((((hasDerivAt_id' _).const_mul 3).div_const 2).const_sub A).fun_sub ((hasDerivAt_const _ (3 * f ^ 2)).fun_div ((hasDerivAt_id' _).fun_pow 2) (by positivity))
  rw [hder.deriv]
  field_simp
  ring

end RetentionActivationEnergyUnderTunnellingEnhanced
